import Mathlib

/-!
# Kauzmann temperature of an undercooled liquid with a hyperbolic excess heat capacity

A liquid is undercooled at constant pressure and composition, staying in internal equilibrium; below its glass temperature tg this equilibrium branch is extrapolated. Excess quantities are molar, liquid minus crystal. At absolute temperature x the excess heat capacity is assumed to be k/x, with k constant; cg is its value at tg, so k = tg·cg. The melting temperature is tm, the enthalpy of fusion dh, and the entropy of fusion s = dh/tm.

Integration from tm gives the excess entropy S = s − k(1/x − 1/tm) and excess enthalpy H = dh − k·log(tm/x), where log is the natural logarithm. The excess Gibbs energy is G = H − x·S. The Kauzmann temperature T_K, where S vanishes, satisfies 1/T_K = 1/tm + s/k. Finally, rr = dh/k, and lam is a factor multiplying k at fixed tm and dh. All variables are positive.
-/

open Real

namespace KauzmannTemperatureOfAnUndercooledLiquid

/-- The temperature x times the temperature derivative of the excess entropy s − k(1/x − 1/tm) equals the excess heat capacity k/x. -/
theorem excess_entropy_reproduces_hyperbolic_heat_capacity (x tm k s : ℝ) (hx : 0 < x) (htm : 0 < tm) (hk : 0 < k) (hs : 0 < s) :
    x * deriv (fun x ↦ s - k * (1 / x - 1 / tm)) x = k / x := by
  have hder : HasDerivAt (fun x ↦ s - k * (1 / x - 1 / tm)) _ x :=
    ((((hasDerivAt_const _ 1).fun_div (hasDerivAt_id' _) (by positivity)).sub_const (1 / tm)).const_mul k).const_sub s
  rw [hder.deriv]
  field_simp
  ring

/-- The Kauzmann temperature, the reciprocal of 1/tm + (dh/tm)/k, equals tm/(1 + dh/k). -/
theorem kauzmann_temperature_in_terms_of_enthalpy_ratio (tm k dh : ℝ) (htm : 0 < tm) (hk : 0 < k) (hdh : 0 < dh) :
    1 / (1 / tm + dh / tm / k) = tm / (1 + dh / k) := by
  field_simp

/-- The Kauzmann temperature tm/(1 + dh/k) equals the melting temperature multiplied by k/(k + dh). -/
theorem kauzmann_temperature_as_fraction_of_melting_temperature (tm k dh : ℝ) (htm : 0 < tm) (hk : 0 < k) (hdh : 0 < dh) :
    tm / (1 + dh / k) = tm * k / (k + dh) := by
  field_simp

/-- The excess Gibbs energy H − x·S equals k[(tm − x)/T_K − log(tm/x)], where T_K = tm/(1 + dh/k). -/
theorem excess_gibbs_energy_in_terms_of_kauzmann_temperature (x tm k dh : ℝ) (hx : 0 < x) (htm : 0 < tm) (hk : 0 < k) (hdh : 0 < dh) :
    dh - k * log (tm / x) - x * (dh / tm - k * (1 / x - 1 / tm)) = k * ((tm - x) / (tm / (1 + dh / k)) - log (tm / x)) := by
  field_simp
  ring

/-- The derivative of the excess Gibbs energy k[(tm − x)/T_K − log(tm/x)] with respect to the temperature x is minus the excess entropy. -/
theorem excess_gibbs_energy_derivative_eq_neg_excess_entropy (x tm k dh : ℝ) (hx : 0 < x) (htm : 0 < tm) (hk : 0 < k) (hdh : 0 < dh) :
    deriv (fun x ↦ k * ((tm - x) / (tm / (1 + dh / k)) - log (tm / x))) x = -(dh / tm - k * (1 / x - 1 / tm)) := by
  have hder : HasDerivAt (fun x ↦ k * ((tm - x) / (tm / (1 + dh / k)) - log (tm / x))) _ x :=
    ((((hasDerivAt_id' _).const_sub tm).div_const (tm / (1 + dh / k))).fun_sub (((hasDerivAt_const _ tm).fun_div (hasDerivAt_id' _) (by positivity)).log (by positivity))).const_mul k
  rw [hder.deriv]
  field_simp
  ring

/-- At the Kauzmann temperature tm/(1 + rr), the excess Gibbs energy equals k[rr − log(1 + rr)]. -/
theorem excess_gibbs_energy_at_kauzmann_temperature (tm k rr : ℝ) (htm : 0 < tm) (hk : 0 < k) (hrr : 0 < rr) :
    k * ((tm - tm / (1 + rr)) * (1 + rr) / tm - log (tm / (tm / (1 + rr)))) = k * (rr - log (1 + rr)) := by
  field_simp
  ring

/-- With k = tg·cg fixed by the excess heat capacity at the glass temperature, the Kauzmann temperature equals tm·tg·cg/(tg·cg + dh). -/
theorem kauzmann_temperature_from_excess_heat_capacity_at_glass_temperature (tm tg dh cg : ℝ) (htm : 0 < tm) (htg : 0 < tg) (hdh : 0 < dh) (hcg : 0 < cg) :
    1 / (1 / tm + dh / tm / (tg * cg)) = tm * tg * cg / (tg * cg + dh) := by
  field_simp

/-- At fixed melting temperature and enthalpy of fusion, k times the derivative of log T_K with respect to k equals (dh/k)/(1 + dh/k). -/
theorem logarithmic_sensitivity_of_kauzmann_temperature (tm k dh : ℝ) (htm : 0 < tm) (hk : 0 < k) (hdh : 0 < dh) :
    k * deriv (fun k ↦ log (tm * k / (k + dh))) k = dh / k / (1 + dh / k) := by
  have hder : HasDerivAt (fun k ↦ log (tm * k / (k + dh))) _ k :=
    (((hasDerivAt_id' _).const_mul tm).fun_div ((hasDerivAt_id' _).add_const dh) (by positivity)).log (by positivity)
  rw [hder.deriv]
  field_simp
  ring

/-- With the excess heat capacity multiplied by lam, so that rr becomes rr/lam, the Kauzmann temperature tm/(1 + rr/lam) equals lam·tm/(lam + rr). -/
theorem kauzmann_temperature_for_scaled_excess_heat_capacity (tm rr lam : ℝ) (htm : 0 < tm) (hrr : 0 < rr) (hlam : 0 < lam) :
    tm / (1 + rr / lam) = lam * tm / (lam + rr) := by
  field_simp

/-- When the excess heat capacity is multiplied by lam, the relative change of the Kauzmann temperature, from tm/(1 + rr) to lam·tm/(lam + rr), is rr(lam − 1)/(lam + rr). -/
theorem relative_change_of_kauzmann_temperature_under_scaling (tm rr lam : ℝ) (htm : 0 < tm) (hrr : 0 < rr) (hlam : 0 < lam) :
    (lam * tm / (lam + rr) - tm / (1 + rr)) / (tm / (1 + rr)) = rr * (lam - 1) / (lam + rr) := by
  field_simp
  ring

end KauzmannTemperatureOfAnUndercooledLiquid
